import Mathlib

/-!
# Step height in copper polishing with exponentially distributed asperity heights

A copper film of thickness H conformally covers trenches of depth h₀. It is polished by a rigidly backed pad whose Hertzian asperities have exponentially distributed heights with scale s. Edge effects are ignored, and each level is removed at a rate proportional to its local pressure (Preston's law). At step height h, the plateau-to-floor pressure ratio is exp(h/s), and the area-weighted mean pressure is a constant p.

In this model the plateaus have lost the depth s·[log(exp(h₀/s)−1) − log(exp(h/s)−1)]. The dishing, the step left when the plateaus clear, is s·log(1+(exp(h₀/s)−1)·exp(−H/s)).

The symbol r is the plateau area fraction. In the load-balance and derivative theorems, x is the scaled step h/s. In the dishing theorem, x is the scaled initial step h₀/s. Logarithms are natural.
-/

open Real

namespace StepHeightInCopperPolishingWith

/-- For positive x and r and a nonzero denominator, the relative pressures exp(x)/(1 + r(exp(x) − 1)) on the plateaus and 1/(1 + r(exp(x) − 1)) on the floors, weighted by the area fractions r and 1 − r, sum to 1. -/
theorem plateau_and_floor_pressures_satisfy_load_balance (x r : ℝ) (hx : 0 < x) (hr : 0 < r) (hne : 1 + r * (exp x - 1) ≠ 0) :
    r * exp x / (1 + r * (exp x - 1)) + (1 - r) / (1 + r * (exp x - 1)) = 1 := by
  field_simp
  ring

/-- For a positive scaled step x, the term log(exp(x) − 1) in the depth removed from the plateaus has the derivative exp(x)/(exp(x) − 1) with respect to x. -/
theorem deriv_of_log_term_in_plateau_loss (x : ℝ) (hx : 0 < x) (hne : exp x - 1 ≠ 0) :
    deriv (fun x ↦ log (exp x - 1)) x = exp x / (exp x - 1) := by
  have hder : HasDerivAt (fun x ↦ log (exp x - 1)) _ x :=
    ((hasDerivAt_id' _).exp.sub_const 1).log hne
  rw [hder.deriv]
  ring

/-- When the film thickness equals the initial step, so that x = h₀/s = H/s > 0, the expression log(1 + (exp(x) − 1)·exp(−x)) for the dishing at clearing in units of s equals log(2 − exp(−x)). -/
theorem dishing_expression_when_film_thickness_equals_initial_step (x : ℝ) (hx : 0 < x) :
    log (1 + (exp x - 1) * exp (-x)) = log (2 - exp (-x)) := by
  simp only [Real.exp_add, Real.exp_sub, Real.exp_neg]
  field_simp
  ring

end StepHeightInCopperPolishingWith
